import Mathlib

/-!
# Steps in bracketing a second-order energy shift with the Unsöld approximation

A Hermitian perturbation V shifts a nondegenerate ground state at second order by E⁽²⁾ = −Σ|Vₙ₀|²/Δₙ, summed over excited states with matrix elements Vₙ₀ and excitation energies Δₙ > 0. The Unsöld approximation replaces every Δₙ by one constant. Below, x is one excitation energy, D is a positive reference energy, s0 = Σ|Vₙ₀|² is the ground-state variance of V, and s1 = ΣΔₙ|Vₙ₀|². Thus s1/s0 is the weighted arithmetic mean excitation energy. Replacing each 1/Δₙ by its tangent at D gives the lower bound 2·s0/D − s1/D² on |E⁽²⁾|.

The example is a harmonic oscillator with coordinate q, mass ms and angular frequency om, perturbed by V = λq²; hb is ħ. Taken as given are the ground-state mean square displacement ℓ² = hb/(2·ms·om), the variance s0 = 2λ²ℓ⁴ and the mean s1/s0 = hb²/(ms·ℓ²).
-/

open Real

namespace StepsInBracketingASecondOrder

/-- Replacing a positive excitation energy x by a positive common denominator D changes its reciprocal by 1/D − 1/x = (x − D)/(x·D). -/
theorem reciprocal_denominator_difference (x D : ℝ) (hx : 0 < x) (hD : 0 < D) :
    1 / D - 1 / x = (x - D) / (x * D) := by
  field_simp

/-- For positive x and D, the reciprocal excitation energy 1/x equals its tangent at D, 2/D − x/D², plus the remainder (x − D)²/(x·D²). -/
theorem reciprocal_eq_tangent_add_remainder (x D : ℝ) (hx : 0 < x) (hD : 0 < D) :
    2 / D - x / D ^ 2 + (x - D) ^ 2 / (x * D ^ 2) = 1 / x := by
  field_simp
  ring

/-- For positive s0, s1 and D, the derivative of the tangent bound 2·s0/D − s1/D² with respect to D is 2(s1 − s0·D)/D³. -/
theorem deriv_tangent_bound (D s0 s1 : ℝ) (hD : 0 < D) (hs0 : 0 < s0) (hs1 : 0 < s1) :
    deriv (fun D ↦ 2 * s0 / D - s1 / D ^ 2) D = 2 * (s1 - s0 * D) / D ^ 3 := by
  have hder : HasDerivAt (fun D ↦ 2 * s0 / D - s1 / D ^ 2) _ D :=
    ((hasDerivAt_const _ (2 * s0)).fun_div (hasDerivAt_id' _) (by positivity)).fun_sub ((hasDerivAt_const _ s1).fun_div ((hasDerivAt_id' _).fun_pow 2) (by positivity))
  rw [hder.deriv]
  field_simp
  ring

/-- For positive s0 and s1, the tangent bound takes the value s0²/s1 when D is the arithmetic mean excitation energy s1/s0. -/
theorem tangent_bound_at_arithmetic_mean (s0 s1 : ℝ) (hs0 : 0 < s0) (hs1 : 0 < s1) :
    2 * s0 / (s1 / s0) - s1 / (s1 / s0) ^ 2 = s0 ^ 2 / s1 := by
  field_simp
  ring

/-- With ℓ² = hb/(2·ms·om), the expression hb²/(ms·ℓ²) for the oscillator's mean excitation energy equals 2·hb·om. -/
theorem oscillator_mean_excitation_eq_two_quanta (hb ms om : ℝ) (hhb : 0 < hb) (hms : 0 < ms) (hom : 0 < om) :
    hb ^ 2 / (ms * (hb / (2 * ms * om))) = 2 * hb * om := by
  field_simp

/-- With ℓ² = hb/(2·ms·om) and the common denominator 2·hb·om, the coefficient of λ² in the oscillator's Unsöld shift, −2ℓ⁴/(2·hb·om), equals −hb/(4·ms²·om³). -/
theorem oscillator_unsold_shift_coefficient (hb ms om : ℝ) (hhb : 0 < hb) (hms : 0 < ms) (hom : 0 < om) :
    (-2) * (hb / (2 * ms * om)) ^ 2 / (2 * hb * om) = (-hb) / (4 * ms ^ 2 * om ^ 3) := by
  field_simp
  ring

end StepsInBracketingASecondOrder
